import Mathlib

/-!
# Least-squares weights for the contact resistance in the transfer-length method with four devices

In the transfer-length method, a straight line is fitted by unweighted least squares to resistance against contact spacing, and half its intercept estimates the contact resistance. Four devices have positive, exactly known spacings x1, …, x4. Device i reads 2·rcs + rss·xi + eei, where rcs is the resistance of one contact, rss the channel's sheet resistance (both common to all devices) and ee1, …, ee4 the readings' deviations. Readings, rcs and deviations are resistances multiplied by the channel width.

The mean spacing is xb, and Sx = Σ(xi − xb)² is nonzero when the spacings are not all equal. The intercept is the sum of the readings weighted by wx1, …, wx4, where wxi = 1/4 − xb·(xi − xb)/Sx. The geometry factor is Gx = 1/4 + xb²/Sx, and dx is a positive length added to the first spacing.
-/

open Real

namespace LeastSquaresWeightsForTheContact

/-- The four weights of the readings in the intercept add up to 1. -/
theorem intercept_weights_sum_to_one (x1 x2 x3 x4 xb Sx wx1 wx2 wx3 wx4 : ℝ) (hx1 : 0 < x1) (hx2 : 0 < x2) (hx3 : 0 < x3)
    (hx4 : 0 < x4) (hne : Sx ≠ 0) (exb : xb = (x1 + x2 + x3 + x4) / 4)
    (eSx : Sx = (x1 - xb) ^ 2 + (x2 - xb) ^ 2 + (x3 - xb) ^ 2 + (x4 - xb) ^ 2)
    (ewx1 : wx1 = 1 / 4 - xb * (x1 - xb) / Sx) (ewx2 : wx2 = 1 / 4 - xb * (x2 - xb) / Sx)
    (ewx3 : wx3 = 1 / 4 - xb * (x3 - xb) / Sx) (ewx4 : wx4 = 1 / 4 - xb * (x4 - xb) / Sx) :
    wx1 + wx2 + wx3 + wx4 = 1 := by
  subst ewx4 ewx3 ewx2 ewx1 eSx exb
  ring

/-- The weighted spacings of the first three devices add up to minus that of the fourth, so Σ wxi·xi = 0. -/
theorem weighted_spacings_cancel (x1 x2 x3 x4 xb Sx wx1 wx2 wx3 wx4 : ℝ) (hx1 : 0 < x1) (hx2 : 0 < x2) (hx3 : 0 < x3)
    (hx4 : 0 < x4) (hne : Sx ≠ 0) (exb : xb = (x1 + x2 + x3 + x4) / 4)
    (eSx : Sx = (x1 - xb) ^ 2 + (x2 - xb) ^ 2 + (x3 - xb) ^ 2 + (x4 - xb) ^ 2)
    (ewx1 : wx1 = 1 / 4 - xb * (x1 - xb) / Sx) (ewx2 : wx2 = 1 / 4 - xb * (x2 - xb) / Sx)
    (ewx3 : wx3 = 1 / 4 - xb * (x3 - xb) / Sx) (ewx4 : wx4 = 1 / 4 - xb * (x4 - xb) / Sx) :
    wx1 * x1 + wx2 * x2 + wx3 * x3 = (-wx4) * x4 := by
  subst ewx4 ewx3 ewx2 ewx1 eSx exb
  grind

/-- The squares of the four intercept weights add up to the geometry factor Gx. -/
theorem squared_weights_sum_to_geometry_factor (x1 x2 x3 x4 xb Sx Gx wx1 wx2 wx3 wx4 : ℝ) (hx1 : 0 < x1) (hx2 : 0 < x2) (hx3 : 0 < x3)
    (hx4 : 0 < x4) (hne : Sx ≠ 0) (exb : xb = (x1 + x2 + x3 + x4) / 4)
    (eSx : Sx = (x1 - xb) ^ 2 + (x2 - xb) ^ 2 + (x3 - xb) ^ 2 + (x4 - xb) ^ 2)
    (eGx : Gx = 1 / 4 + xb ^ 2 / Sx) (ewx1 : wx1 = 1 / 4 - xb * (x1 - xb) / Sx)
    (ewx2 : wx2 = 1 / 4 - xb * (x2 - xb) / Sx) (ewx3 : wx3 = 1 / 4 - xb * (x3 - xb) / Sx)
    (ewx4 : wx4 = 1 / 4 - xb * (x4 - xb) / Sx) :
    wx1 ^ 2 + wx2 ^ 2 + wx3 ^ 2 + wx4 ^ 2 = Gx := by
  subst ewx4 ewx3 ewx2 ewx1 eGx eSx exb
  grind

/-- Half the fitted intercept minus the true contact resistance equals half the weighted sum of the deviations, an expression that contains neither the contact resistance nor the sheet resistance. -/
theorem contact_resistance_error_eq_half_weighted_deviations (x1 x2 x3 x4 rcs rss ee1 ee2 ee3 ee4 xb Sx wx1 wx2 wx3 wx4 : ℝ) (hx1 : 0 < x1)
    (hx2 : 0 < x2) (hx3 : 0 < x3) (hx4 : 0 < x4) (hne : Sx ≠ 0)
    (exb : xb = (x1 + x2 + x3 + x4) / 4)
    (eSx : Sx = (x1 - xb) ^ 2 + (x2 - xb) ^ 2 + (x3 - xb) ^ 2 + (x4 - xb) ^ 2)
    (ewx1 : wx1 = 1 / 4 - xb * (x1 - xb) / Sx) (ewx2 : wx2 = 1 / 4 - xb * (x2 - xb) / Sx)
    (ewx3 : wx3 = 1 / 4 - xb * (x3 - xb) / Sx) (ewx4 : wx4 = 1 / 4 - xb * (x4 - xb) / Sx) :
    (wx1 * (2 * rcs + rss * x1 + ee1) + wx2 * (2 * rcs + rss * x2 + ee2) + wx3 * (2 * rcs + rss * x3 + ee3) + wx4 * (2 * rcs + rss * x4 + ee4)) / 2 - rcs = (wx1 * ee1 + wx2 * ee2 + wx3 * ee3 + wx4 * ee4) / 2 := by
  subst ewx4 ewx3 ewx2 ewx1 eSx exb
  grind

/-- When the first spacing is lengthened by dx, the sum of squared distances of the spacings from their new mean is Sx + 2·dx·(x1 − xb) + dx²·(1 − 1/4). -/
theorem spacing_spread_after_lengthening_first_channel (x1 x2 x3 x4 dx xb Sx : ℝ) (hx1 : 0 < x1) (hx2 : 0 < x2) (hx3 : 0 < x3) (hx4 : 0 < x4)
    (hdx : 0 < dx) (exb : xb = (x1 + x2 + x3 + x4) / 4)
    (eSx : Sx = (x1 - xb) ^ 2 + (x2 - xb) ^ 2 + (x3 - xb) ^ 2 + (x4 - xb) ^ 2) :
    (x1 + dx - (x1 + dx + x2 + x3 + x4) / 4) ^ 2 + (x2 - (x1 + dx + x2 + x3 + x4) / 4) ^ 2 + (x3 - (x1 + dx + x2 + x3 + x4) / 4) ^ 2 + (x4 - (x1 + dx + x2 + x3 + x4) / 4) ^ 2 = Sx + 2 * dx * (x1 - xb) + dx ^ 2 * (1 - 1 / 4) := by
  subst eSx exb
  ring

/-- The intercept weight of the second device equals the geometry factor minus xb·x2/Sx. -/
theorem second_weight_in_terms_of_geometry_factor (x1 x2 x3 x4 xb Sx Gx wx2 : ℝ) (hx1 : 0 < x1) (hx2 : 0 < x2) (hx3 : 0 < x3)
    (hx4 : 0 < x4) (hne : Sx ≠ 0) (exb : xb = (x1 + x2 + x3 + x4) / 4)
    (eSx : Sx = (x1 - xb) ^ 2 + (x2 - xb) ^ 2 + (x3 - xb) ^ 2 + (x4 - xb) ^ 2)
    (eGx : Gx = 1 / 4 + xb ^ 2 / Sx) (ewx2 : wx2 = 1 / 4 - xb * (x2 - xb) / Sx) :
    wx2 = Gx - xb * x2 / Sx := by
  subst ewx2 eGx eSx exb
  ring

/-- When the first device is removed, the sum of squared distances of the other three spacings from their own mean, written as x2² + x3² + x4² − (x2 + x3 + x4)²/3, equals Sx − (4/3)·(x1 − xb)². -/
theorem spacing_spread_after_removing_first_device (x1 x2 x3 x4 xb Sx : ℝ) (hx1 : 0 < x1) (hx2 : 0 < x2) (hx3 : 0 < x3) (hx4 : 0 < x4)
    (exb : xb = (x1 + x2 + x3 + x4) / 4)
    (eSx : Sx = (x1 - xb) ^ 2 + (x2 - xb) ^ 2 + (x3 - xb) ^ 2 + (x4 - xb) ^ 2) :
    x2 ^ 2 + x3 ^ 2 + x4 ^ 2 - (x2 + x3 + x4) ^ 2 / 3 = Sx - 4 / 3 * (x1 - xb) ^ 2 := by
  subst eSx exb
  ring

end LeastSquaresWeightsForTheContact
